import Mathlib

/-!
# Parameter dependence of the square-gradient coefficient of a model liquid metal

A liquid metal is modelled as classical Percus–Yevick hard spheres with a Gaussian attraction, proportional to exp(−r²/(4ℓ²)), in the random-phase approximation. The coefficient of |∇ρ|² in the free-energy density is f₂ = (k_BT/12)∫r²c(r)d³r, where c is the direct correlation function. The core part of c is −A+Bx−ηAx³/2 for x = r/σ < 1 and zero outside. Taken as given are its second moment, −4πσ⁵(A/5−B/6+ηA/16), and the split f₂ = f_a−f_h, with attractive part f_a = aℓ²/2, core part f_h = πk_BTσ⁵P/(240(1−η)⁴) and P = 16−11η+4η².

In the theorems, Ts is the thermal energy k_BT, rs the number density ρ, ss the sphere diameter σ, bs the integrated attraction strength a, and ls the range ℓ. Both et and es denote the packing fraction η = πρσ³/6. Ae is A, Be is B, Pe and Ps are P, fas is f_a, and fhs is f_h.
-/

open Real

namespace ParameterDependenceOfTheSquareGradient

/-- With the Percus–Yevick coefficients A = (1+2η)²/(1−η)⁴ and B = 6η(1+η/2)²/(1−η)⁴, the expression −4π(A/5 − B/6 + ηA/16) for the core's second moment in units of σ⁵ equals −πP/(20(1−η)⁴). -/
theorem core_second_moment_closed_form (et Ae Be Pe : ℝ) (het : 0 < et) (hne : (1 - et) ^ 4 ≠ 0) (hne1 : 20 * (1 - et) ^ 4 ≠ 0)
    (eAe : Ae = (1 + 2 * et) ^ 2 / (1 - et) ^ 4)
    (eBe : Be = 6 * et * (1 + et / 2) ^ 2 / (1 - et) ^ 4)
    (ePe : Pe = 16 - 11 * et + 4 * et ^ 2) :
    (-4) * π * (Ae / 5 - Be / 6 + et * Ae / 16) = (-π) * Pe / (20 * (1 - et) ^ 4) := by
  subst ePe eBe eAe
  field_simp
  ring

/-- At fixed density, diameter, attraction strength and range, the derivative of the square-gradient coefficient with respect to ln T is minus the core part: T ∂f₂/∂T = −f_h. -/
theorem gradient_coeff_log_temperature_deriv_eq_neg_core_part (Ts bs ls rs ss es Ps fhs : ℝ) (hTs : 0 < Ts) (hbs : 0 < bs) (hls : 0 < ls)
    (hrs : 0 < rs) (hss : 0 < ss) (hne : 240 * (1 - es) ^ 4 ≠ 0)
    (hne1 : 240 * (1 - π * rs * ss ^ 3 / 6) ^ 4 ≠ 0) (ees : es = π * rs * ss ^ 3 / 6)
    (ePs : Ps = 16 - 11 * es + 4 * es ^ 2)
    (efhs : fhs = π * Ts * ss ^ 5 * Ps / (240 * (1 - es) ^ 4)) :
    Ts * deriv (fun Ts ↦ bs * ls ^ 2 / 2 - π * Ts * ss ^ 5 * (16 - 11 * (π * rs * ss ^ 3 / 6) + 4 * (π * rs * ss ^ 3 / 6) ^ 2) / (240 * (1 - π * rs * ss ^ 3 / 6) ^ 4)) Ts = -fhs := by
  subst efhs ePs ees
  have hder : HasDerivAt (fun Ts ↦ bs * ls ^ 2 / 2 - π * Ts * ss ^ 5 * (16 - 11 * (π * rs * ss ^ 3 / 6) + 4 * (π * rs * ss ^ 3 / 6) ^ 2) / (240 * (1 - π * rs * ss ^ 3 / 6) ^ 4)) _ Ts :=
    (((((hasDerivAt_id' _).const_mul π).mul_const (ss ^ 5)).mul_const (16 - 11 * (π * rs * ss ^ 3 / 6) + 4 * (π * rs * ss ^ 3 / 6) ^ 2)).div_const (240 * (1 - π * rs * ss ^ 3 / 6) ^ 4)).const_sub (bs * ls ^ 2 / 2)
  rw [hder.deriv]
  ring

/-- At fixed temperature, density, diameter and range, the derivative of the square-gradient coefficient with respect to the logarithm of the attraction strength is the attractive part: a ∂f₂/∂a = f_a. -/
theorem gradient_coeff_log_strength_deriv_eq_attractive_part (Ts bs ls rs ss fas : ℝ) (hTs : 0 < Ts) (hbs : 0 < bs) (hls : 0 < ls) (hrs : 0 < rs)
    (hss : 0 < ss) (hne : 240 * (1 - π * rs * ss ^ 3 / 6) ^ 4 ≠ 0)
    (efas : fas = bs * ls ^ 2 / 2) :
    bs * deriv (fun bs ↦ bs * ls ^ 2 / 2 - π * Ts * ss ^ 5 * (16 - 11 * (π * rs * ss ^ 3 / 6) + 4 * (π * rs * ss ^ 3 / 6) ^ 2) / (240 * (1 - π * rs * ss ^ 3 / 6) ^ 4)) bs = fas := by
  subst efas
  have hder : HasDerivAt (fun bs ↦ bs * ls ^ 2 / 2 - π * Ts * ss ^ 5 * (16 - 11 * (π * rs * ss ^ 3 / 6) + 4 * (π * rs * ss ^ 3 / 6) ^ 2) / (240 * (1 - π * rs * ss ^ 3 / 6) ^ 4)) _ bs :=
    (((hasDerivAt_id' _).mul_const (ls ^ 2)).div_const 2).sub_const (π * Ts * ss ^ 5 * (16 - 11 * (π * rs * ss ^ 3 / 6) + 4 * (π * rs * ss ^ 3 / 6) ^ 2) / (240 * (1 - π * rs * ss ^ 3 / 6) ^ 4))
  rw [hder.deriv]
  ring

/-- At fixed temperature, density, diameter and integrated attraction strength, the derivative of the square-gradient coefficient with respect to the logarithm of the range is twice the attractive part: ℓ ∂f₂/∂ℓ = 2f_a. -/
theorem gradient_coeff_log_range_deriv_eq_twice_attractive_part (Ts bs ls rs ss fas : ℝ) (hTs : 0 < Ts) (hbs : 0 < bs) (hls : 0 < ls) (hrs : 0 < rs)
    (hss : 0 < ss) (hne : 240 * (1 - π * rs * ss ^ 3 / 6) ^ 4 ≠ 0)
    (efas : fas = bs * ls ^ 2 / 2) :
    ls * deriv (fun ls ↦ bs * ls ^ 2 / 2 - π * Ts * ss ^ 5 * (16 - 11 * (π * rs * ss ^ 3 / 6) + 4 * (π * rs * ss ^ 3 / 6) ^ 2) / (240 * (1 - π * rs * ss ^ 3 / 6) ^ 4)) ls = 2 * fas := by
  subst efas
  have hder : HasDerivAt (fun ls ↦ bs * ls ^ 2 / 2 - π * Ts * ss ^ 5 * (16 - 11 * (π * rs * ss ^ 3 / 6) + 4 * (π * rs * ss ^ 3 / 6) ^ 2) / (240 * (1 - π * rs * ss ^ 3 / 6) ^ 4)) _ ls :=
    ((((hasDerivAt_id' _).fun_pow 2).const_mul bs).div_const 2).sub_const (π * Ts * ss ^ 5 * (16 - 11 * (π * rs * ss ^ 3 / 6) + 4 * (π * rs * ss ^ 3 / 6) ^ 2) / (240 * (1 - π * rs * ss ^ 3 / 6) ^ 4))
  rw [hder.deriv]
  ring

end ParameterDependenceOfTheSquareGradient
